import Mathlib

/-!
# Energy release rate of a long crack in a clamped strip

A linearly elastic strip in plane strain is held between two rigid, parallel clamps that are pulled apart. A long crack runs along the strip, with its tip far from both ends. Hs is the height of the strip, Ls its length and ac the crack length. ep is the clamp separation (the displacement that pulls the clamps apart) divided by Hs, and Ms is the uniaxial-strain modulus, the ratio of tensile stress to strain when both lateral strains vanish. The constant length cs accounts for the energies of the tip region and the strip ends, and ell = Ls − ac + cs. Pf is the clamp force per unit thickness. The compliance, separation over force per unit thickness, is taken as Hs/(Ms·ell), and the energy release rate at given force as Pf²·Hs/(2·Ms·ell²).
-/

open Real

namespace EnergyReleaseRateOfALong

/-- For the clamp force Ms·ep·ell per unit thickness, half the squared force times the derivative of the compliance with respect to crack length equals Hs·Ms·ep²/2. -/
theorem energy_release_rate_from_compliance (ep Hs Ms ac Ls cs ell : ℝ) (hep : 0 < ep) (hHs : 0 < Hs) (hMs : 0 < Ms) (hac : 0 < ac)
    (hLs : 0 < Ls) (hcs : 0 < cs) (hne : Ms * (Ls - ac + cs) ≠ 0) (eell : ell = Ls - ac + cs) :
    (Ms * ep * ell) ^ 2 * deriv (fun ac ↦ Hs / (Ms * (Ls - ac + cs))) ac / 2 = Hs * Ms * ep ^ 2 / 2 := by
  subst eell
  have hder : HasDerivAt (fun ac ↦ Hs / (Ms * (Ls - ac + cs))) _ ac :=
    (hasDerivAt_const _ Hs).fun_div ((((hasDerivAt_id' _).const_sub Ls).add_const cs).const_mul Ms) hne
  rw [hder.deriv]
  grind

/-- At fixed clamp force, the derivative of the energy release rate with respect to crack length is twice the energy release rate divided by ell. -/
theorem deriv_energy_release_rate_at_fixed_force (Hs Ms ac Ls cs Pf ell : ℝ) (hHs : 0 < Hs) (hMs : 0 < Ms) (hac : 0 < ac) (hLs : 0 < Ls)
    (hcs : 0 < cs) (hPf : 0 < Pf) (hne : 2 * Ms * (Ls - ac + cs) ^ 2 ≠ 0) (hne1 : ell ≠ 0)
    (hne2 : 2 * Ms * ell ^ 2 ≠ 0) (eell : ell = Ls - ac + cs) :
    deriv (fun ac ↦ Pf ^ 2 * Hs / (2 * Ms * (Ls - ac + cs) ^ 2)) ac = 2 * (Pf ^ 2 * Hs / (2 * Ms * ell ^ 2)) / ell := by
  subst eell
  have hder : HasDerivAt (fun ac ↦ Pf ^ 2 * Hs / (2 * Ms * (Ls - ac + cs) ^ 2)) _ ac :=
    (hasDerivAt_const _ (Pf ^ 2 * Hs)).fun_div (((((hasDerivAt_id' _).const_sub Ls).add_const cs).fun_pow 2).const_mul (2 * Ms)) hne
  rw [hder.deriv]
  field_simp
  ring

end EnergyReleaseRateOfALong
